import Mathlib

/-!
# Photon-pair creation rate in a Kerr ring resonator

A laser of power Ps in a bus waveguide resonantly pumps a ring of circumference Ls, where the Kerr effect turns two pump photons into a signal–idler pair. The pump is classical and undepleted, one signal–idler mode pair starts in vacuum, and the rate is taken to lowest order in the pair coupling. The modes share the group velocity vs, the energy loss rate ks (angular full linewidth) and the Kerr coefficient gs (Kerr phase per length and per circulating power). The part of ks that goes into the bus is es.

Rs is the steady-state rate of pair creation inside the ring, which contains the square of the circulating power. Rws is a faulty rate that applies the ring's power enhancement only once instead of squared. In the last theorem, w0 is the angular optical frequency, Qs the loaded quality factor, ks = w0/Qs and r = es/ks.
-/

open Real

namespace PhotonPairCreationRateInA

/-- Halving the coupling rate into the bus and doubling the laser power, at unchanged total loss rate, doubles the faulty rate Rws. -/
theorem faulty_rate_doubles_at_half_coupling_and_double_power (gs vs ks es Ps Ls Rws : ℝ) (hgs : 0 < gs) (hvs : 0 < vs) (hks : 0 < ks) (hes : 0 < es)
    (hPs : 0 < Ps) (hLs : 0 < Ls)
    (eRws : Rws = 8 * gs ^ 2 * vs ^ 3 * es * Ps ^ 2 / (Ls * ks ^ 3)) :
    8 * gs ^ 2 * vs ^ 3 * (es / 2) * (2 * Ps) ^ 2 / (Ls * ks ^ 3) = 2 * Rws := by
  subst eRws
  ring

/-- Halving the coupling rate into the bus and doubling the laser power, at unchanged total loss rate, leaves the pair creation rate Rs the same. -/
theorem pair_rate_unchanged_at_half_coupling_and_double_power (gs vs ks es Ps Ls Rs : ℝ) (hgs : 0 < gs) (hvs : 0 < vs) (hks : 0 < ks) (hes : 0 < es)
    (hPs : 0 < Ps) (hLs : 0 < Ls)
    (eRs : Rs = 32 * gs ^ 2 * vs ^ 4 * es ^ 2 * Ps ^ 2 / (Ls ^ 2 * ks ^ 5)) :
    32 * gs ^ 2 * vs ^ 4 * (es / 2) ^ 2 * (2 * Ps) ^ 2 / (Ls ^ 2 * ks ^ 5) = Rs := by
  subst eRs
  ring

/-- With the total loss rate written as w0/Qs and the coupling rate into the bus as r·w0/Qs, the formula for the pair creation rate becomes 32·gs²·vs⁴·r²·Ps²·Qs³/(Ls²·w0³). -/
theorem pair_rate_in_terms_of_quality_factor (gs vs Ps Ls w0 r Qs : ℝ) (hgs : 0 < gs) (hvs : 0 < vs) (hPs : 0 < Ps) (hLs : 0 < Ls)
    (hw0 : 0 < w0) (hr : 0 < r) (hQs : 0 < Qs) :
    32 * gs ^ 2 * vs ^ 4 * (r * w0 / Qs) ^ 2 * Ps ^ 2 / (Ls ^ 2 * (w0 / Qs) ^ 5) = 32 * gs ^ 2 * vs ^ 4 * r ^ 2 * Ps ^ 2 * Qs ^ 3 / (Ls ^ 2 * w0 ^ 3) := by
  field_simp

end PhotonPairCreationRateInA
